import Mathlib

/-!
# Dividing the counting time between peak and background

A weak X-ray signal is the difference of two count rates: peak (signal plus background, rate Rp, time tp) and background alone (rate Rb, time tb). The rates are constant, with Rp > Rb > 0. Both measurements have the same background, counts are independent and Poisson distributed, and the times are preset with total Tt = tp + tb. The measured net rate has variance V = Rp/tp + Rb/tb.

In the theorems a = √Rp, b = √Rb, k = a/b, and f = tp/Tt is the peak's time fraction. V is least at tp/tb = k, and m = (tp/tb)/k measures the departure from this optimum. The net rate Rp − Rb is sn, and rb is Rb. The figure of merit G = a − b gives the least relative error 1/(G√Tt).
-/

open Real

namespace DividingTheCountingTimeBetweenPeak

/-- The variance times the total time, Tt·V = a²/f + b²/(1 − f), has the derivative −a²/f² + b²/(1 − f)² with respect to the peak fraction f. -/
theorem scaled_variance_deriv_peak_fraction (a b f : ℝ) (ha : 0 < a) (hb : 0 < b) (hf : 0 < f) (hne : 1 - f ≠ 0)
    (hne1 : (1 - f) ^ 2 ≠ 0) :
    deriv (fun f ↦ a ^ 2 / f + b ^ 2 / (1 - f)) f = (-a ^ 2) / f ^ 2 + b ^ 2 / (1 - f) ^ 2 := by
  have hder : HasDerivAt (fun f ↦ a ^ 2 / f + b ^ 2 / (1 - f)) _ f :=
    ((hasDerivAt_const _ (a ^ 2)).fun_div (hasDerivAt_id' _) (by positivity)).fun_add ((hasDerivAt_const _ (b ^ 2)).fun_div ((hasDerivAt_id' _).const_sub 1) hne)
  rw [hder.deriv]
  ring

/-- At the peak fraction f = a/(a + b), the variance of the net rate equals (a + b)²/Tt. -/
theorem variance_at_optimal_fraction (a b Tt : ℝ) (ha : 0 < a) (hb : 0 < b) (hTt : 0 < Tt) (hne : 1 - a / (a + b) ≠ 0) :
    (a ^ 2 / (a / (a + b)) + b ^ 2 / (1 - a / (a + b))) / Tt = (a + b) ^ 2 / Tt := by
  grind

/-- The numerator of the excess variance V − (a + b)²/Tt, written over the denominator Tt·f(1 − f), is the perfect square (a(1 − f) − bf)². -/
theorem excess_variance_numerator_eq_square (a b f : ℝ) (ha : 0 < a) (hb : 0 < b) (hf : 0 < f) :
    a ^ 2 * (1 - f) + b ^ 2 * f - (a + b) ^ 2 * f * (1 - f) = (a * (1 - f) - b * f) ^ 2 := by
  ring

/-- The variance at peak fraction f, divided by its value at f₀ = a/(a + b), equals 1 + (f − f₀)²/(f(1 − f)). -/
theorem variance_ratio_in_terms_of_peak_fraction (a b f : ℝ) (ha : 0 < a) (hb : 0 < b) (hf : 0 < f) (hne : 1 - f ≠ 0)
    (hne1 : f * (1 - f) ≠ 0) :
    (a ^ 2 / f + b ^ 2 / (1 - f)) / (a + b) ^ 2 = 1 + (f - a / (a + b)) ^ 2 / (f * (1 - f)) := by
  field_simp
  ring

/-- With a = kb, the net rate a² − b² divided by the squared figure of merit (a − b)² equals (k + 1)/(k − 1). -/
theorem net_rate_over_merit_squared (b k : ℝ) (hb : 0 < b) (hk : 0 < k) (hne : (k * b - b) ^ 2 ≠ 0) (hne1 : k - 1 ≠ 0) :
    ((k * b) ^ 2 - b ^ 2) / (k * b - b) ^ 2 = (k + 1) / (k - 1) := by
  field_simp
  ring

/-- At fixed background rate, the logarithmic derivative of G² = (√(rb + sn) − √rb)² with respect to the net rate, ∂ ln G²/∂ ln sn, equals 1 + √rb/√(rb + sn), that is 1 + 1/k. -/
theorem merit_squared_log_deriv_net_rate (sn rb : ℝ) (hsn : 0 < sn) (hrb : 0 < rb) (hne : (√(rb + sn) - √rb) ^ 2 ≠ 0) :
    sn * deriv (fun sn ↦ (√(rb + sn) - √rb) ^ 2) sn / (√(rb + sn) - √rb) ^ 2 = 1 + √rb / √(rb + sn) := by
  have hder : HasDerivAt (fun sn ↦ (√(rb + sn) - √rb) ^ 2) _ sn :=
    ((((hasDerivAt_id' _).const_add rb).sqrt (by positivity)).sub_const (√rb)).fun_pow 2
  rw [hder.deriv]
  grind

/-- At fixed net rate, the logarithmic derivative of G² with respect to the background rate, ∂ ln G²/∂ ln rb, equals −√rb/√(rb + sn), that is −1/k. -/
theorem merit_squared_log_deriv_background_rate (sn rb : ℝ) (hsn : 0 < sn) (hrb : 0 < rb) (hne : (√(rb + sn) - √rb) ^ 2 ≠ 0) :
    rb * deriv (fun rb ↦ (√(rb + sn) - √rb) ^ 2) rb / (√(rb + sn) - √rb) ^ 2 = (-√rb) / √(rb + sn) := by
  have hder : HasDerivAt (fun rb ↦ (√(rb + sn) - √rb) ^ 2) _ rb :=
    ((((hasDerivAt_id' _).add_const sn).sqrt (by positivity)).fun_sub ((hasDerivAt_id' _).sqrt (by positivity))).fun_pow 2
  rw [hder.deriv]
  grind

/-- When the total time is divided in the ratio tp/tb = mk, the variance divided by its optimal value b²(k + 1)²/Tt equals 1 + k(m − 1)²/(m(k + 1)²). -/
theorem variance_ratio_in_terms_of_departure_factor (b k m Tt : ℝ) (hb : 0 < b) (hk : 0 < k) (hm : 0 < m) (hTt : 0 < Tt) :
    (k ^ 2 * b ^ 2 / (Tt * (m * k) / (1 + m * k)) + b ^ 2 / (Tt / (1 + m * k))) * Tt / (b ^ 2 * (k + 1) ^ 2) = 1 + k * (m - 1) ^ 2 / (m * (k + 1) ^ 2) := by
  field_simp
  ring

/-- For the coefficient k/(k + 1)² in the variance ratio, the denominator minus four times the numerator is the square (k − 1)². -/
theorem variance_ratio_coefficient_gap_eq_square (k : ℝ) (hk : 0 < k) :
    (k + 1) ^ 2 - 4 * k = (k - 1) ^ 2 := by
  ring

/-- For equal times on peak and background, m = 1/k, the ratio of the variance to its optimal value equals 1 + ((k − 1)/(k + 1))². -/
theorem variance_ratio_equal_times (k : ℝ) (hk : 0 < k) :
    1 + k * (1 / k - 1) ^ 2 / (1 / k * (k + 1) ^ 2) = 1 + ((k - 1) / (k + 1)) ^ 2 := by
  field_simp
  ring

/-- For times proportional to the rates, m = k, the ratio of the variance to its optimal value equals 1 + ((k − 1)/(k + 1))². -/
theorem variance_ratio_times_proportional_to_rates (k : ℝ) (hk : 0 < k) :
    1 + k * (k - 1) ^ 2 / (k * (k + 1) ^ 2) = 1 + ((k - 1) / (k + 1)) ^ 2 := by
  field_simp

/-- For times that make the expected counts equal, m = 1/k³, the ratio of the variance to its optimal value equals 1 + (k³ − 1)²/(k²(k + 1)²). -/
theorem variance_ratio_equal_expected_counts (k : ℝ) (hk : 0 < k) :
    1 + k * (1 / k ^ 3 - 1) ^ 2 / (1 / k ^ 3 * (k + 1) ^ 2) = 1 + (k ^ 3 - 1) ^ 2 / (k ^ 2 * (k + 1) ^ 2) := by
  field_simp
  ring

end DividingTheCountingTimeBetweenPeak
